import Mathlib

/-!
# Curvature of the Gibbs energy and the spinodal of a quaternary nitride regular solution

Three cation species with fractions x, y, z=1−x−y mix randomly in a nitride, with nu cation neighbours per site and constant pair energies exx, …, eyz. Up to linear terms, the Gibbs energy per site is g=th·(x·ln(x)+y·ln(y)+z·ln(z))+h, where th=kT and h=a·xy+b·xz+d·yz. The interactions a=nu·(exy−(exx+eyy)/2), likewise b (x–z) and d (y–z), are taken positive, with square roots w1, w2, w3.

gxx, gxy, gyy are second derivatives of g in x and y, with z eliminated. Qform is the curvature along the composition change (ux,uy,uz). Without interface or coherency energies, the spinodal bounds the region where all curvatures are positive. Ls is the Hessian determinant at th=0.

For host ratio r=y/(y+z), Q11 and Q22 are the curvatures along e₁=(1,−r,r−1) and e₂=(0,1,−1), Q12 is the off-diagonal entry, and Weff=r·a+(1−r)·b−r(1−r)·d. For Q22>0, Phi is the minimum curvature along e₁+s·e₂ over s. p parametrises directions (1,−p,p−1).
-/

open Real

namespace CurvatureOfTheGibbsEnergyAnd

/-- The pair energy per site of the random alloy is a part linear in x, y, z plus the enthalpy of mixing, in which the product of the fractions of species i and j has the coefficient nu·(eij − (eii + ejj)/2). -/
theorem pair_energy_eq_linear_part_add_mixing_enthalpy (x y nu exx eyy ezz exy exz eyz z : ℝ) (hx : 0 < x) (hy : 0 < y) (hnu : 0 < nu)
    (ez : z = 1 - x - y) :
    nu / 2 * (exx * x ^ 2 + eyy * y ^ 2 + ezz * z ^ 2 + 2 * exy * x * y + 2 * exz * x * z + 2 * eyz * y * z) = nu / 2 * (exx * x + eyy * y + ezz * z) + nu * (exy - (exx + eyy) / 2) * x * y + nu * (exz - (exx + ezz) / 2) * x * z + nu * (eyz - (eyy + ezz) / 2) * y * z := by
  subst ez
  ring

/-- For gyy ≠ 0, the curvature equals gyy·(uy + gxy·ux/gyy)² plus ux² times the Hessian determinant divided by gyy. -/
theorem curvature_completed_square (x y th a b d ux uy z gxx gxy gyy Qform : ℝ) (hx : 0 < x) (hy : 0 < y) (hth : 0 < th)
    (ha : 0 < a) (hb : 0 < b) (hd : 0 < d) (hne : z ≠ 0) (hne1 : gyy ≠ 0)
    (ez : z = 1 - x - y) (egxx : gxx = th * (1 / x + 1 / z) - 2 * b)
    (egxy : gxy = th / z + a - b - d) (egyy : gyy = th * (1 / y + 1 / z) - 2 * d)
    (eQform : Qform = gxx * ux ^ 2 + 2 * gxy * ux * uy + gyy * uy ^ 2) :
    Qform = gyy * (uy + gxy * ux / gyy) ^ 2 + (gxx * gyy - gxy ^ 2) / gyy * ux ^ 2 := by
  subst eQform egyy egxy egxx ez
  grind

/-- For a composition change whose components sum to zero, the curvature is the entropy term th·(ux²/x + uy²/y + uz²/z) plus the interaction term 2(a·ux·uy + b·ux·uz + d·uy·uz). -/
theorem curvature_symmetric_in_three_species (x y th a b d ux uy z gxx gxy gyy Qform uz : ℝ) (hx : 0 < x) (hy : 0 < y) (hth : 0 < th)
    (ha : 0 < a) (hb : 0 < b) (hd : 0 < d) (hne : z ≠ 0) (ez : z = 1 - x - y)
    (egxx : gxx = th * (1 / x + 1 / z) - 2 * b) (egxy : gxy = th / z + a - b - d)
    (egyy : gyy = th * (1 / y + 1 / z) - 2 * d)
    (eQform : Qform = gxx * ux ^ 2 + 2 * gxy * ux * uy + gyy * uy ^ 2)
    (euz : uz = (-ux) - uy) :
    Qform = th * (ux ^ 2 / x + uy ^ 2 / y + uz ^ 2 / z) + 2 * (a * ux * uy + b * ux * uz + d * uy * uz) := by
  subst euz eQform egyy egxy egxx ez
  ring

/-- Along (1, −1, 0), the exchange of species x and y at fixed z, the curvature is th·(1/x + 1/y) − 2a. -/
theorem curvature_along_xy_exchange (x y th a b d : ℝ) (hx : 0 < x) (hy : 0 < y) (hth : 0 < th) (ha : 0 < a) (hb : 0 < b)
    (hd : 0 < d) (hne : 1 - x - y ≠ 0) :
    (th * (1 / x + 1 / (1 - x - y)) - 2 * b) * 1 ^ 2 + 2 * (th / (1 - x - y) + a - b - d) * 1 * (-1) + (th * (1 / y + 1 / (1 - x - y)) - 2 * d) * (-1) ^ 2 = th * (1 / x + 1 / y) - 2 * a := by
  ring

/-- The temperature-independent term of the Hessian determinant, 4bd − (a − b − d)², equals the symmetric expression Ls = 2(ab + ad + bd) − a² − b² − d². -/
theorem hessian_determinant_at_zero_temperature (a b d Ls : ℝ) (ha : 0 < a) (hb : 0 < b) (hd : 0 < d)
    (eLs : Ls = 2 * (a * b + a * d + b * d) - a ^ 2 - b ^ 2 - d ^ 2) :
    4 * b * d - (a - b - d) ^ 2 = Ls := by
  subst eLs
  ring

/-- Along (1, −p, p − 1), the negative of the curvature at th = 0 equals 2(p·a + (1 − p)·b − p(1 − p)·d). -/
theorem interaction_part_of_curvature_along_direction (x y p a b d : ℝ) (hx : 0 < x) (hy : 0 < y) (hp : 0 < p) (ha : 0 < a) (hb : 0 < b)
    (hd : 0 < d) (hne : 1 - x - y ≠ 0) :
    -((0 * (1 / x + 1 / (1 - x - y)) - 2 * b) * 1 ^ 2 + 2 * (0 / (1 - x - y) + a - b - d) * 1 * (-p) + (0 * (1 / y + 1 / (1 - x - y)) - 2 * d) * (-p) ^ 2) = 2 * (p * a + (1 - p) * b - p * (1 - p) * d) := by
  ring

/-- Along (1, −p, p − 1), the coefficient of th in the curvature, 1/x + p²/y + (1 − p)²/z, equals 4 plus a sum of three squares weighted by the fractions x, y, z. -/
theorem entropy_coefficient_sub_four_eq_weighted_squares (x y p z : ℝ) (hx : 0 < x) (hy : 0 < y) (hp : 0 < p) (hne : z ≠ 0) (ez : z = 1 - x - y) :
    1 / x + p ^ 2 / y + (1 - p) ^ 2 / z - 4 = x * (1 / x - 2) ^ 2 + y * (p / y - 2) ^ 2 + z * ((1 - p) / z - 2) ^ 2 := by
  subst ez
  field_simp
  ring

/-- Written in the square roots of the three interactions, the Hessian determinant at th = 0 factorises as (w1 + w2 + w3)(−w1 + w2 + w3)(w1 − w2 + w3)(w1 + w2 − w3). -/
theorem zero_temperature_determinant_factorises (w1 w2 w3 : ℝ) (hw1 : 0 < w1) (hw2 : 0 < w2) (hw3 : 0 < w3) :
    2 * (w1 ^ 2 * w2 ^ 2 + w1 ^ 2 * w3 ^ 2 + w2 ^ 2 * w3 ^ 2) - (w1 ^ 2) ^ 2 - (w2 ^ 2) ^ 2 - (w3 ^ 2) ^ 2 = (w1 + w2 + w3) * ((-w1) + w2 + w3) * (w1 - w2 + w3) * (w1 + w2 - w3) := by
  ring

/-- At y = r(1 − x), the curvature along e₁ + s·e₂ is Q11 + 2s·Q12 + s²·Q22, with Q11 = th/(x(1 − x)) − 2·Weff, Q22 = th/((1 − x)r(1 − r)) − 2d and the temperature-independent Q12 = a − b + (2r − 1)d. -/
theorem curvature_in_host_ratio_directions (x r th a b d s Weff Q11 Q12 Q22 : ℝ) (hx : 0 < x) (hr : 0 < r) (hth : 0 < th)
    (ha : 0 < a) (hb : 0 < b) (hd : 0 < d) (hne : x * (1 - x) ≠ 0)
    (hne1 : (1 - x) * r * (1 - r) ≠ 0) (hne2 : 1 - x - r * (1 - x) ≠ 0)
    (hne3 : r * (1 - x) ≠ 0) (eWeff : Weff = r * a + (1 - r) * b - r * (1 - r) * d)
    (eQ11 : Q11 = th / (x * (1 - x)) - 2 * Weff) (eQ12 : Q12 = a - b + (2 * r - 1) * d)
    (eQ22 : Q22 = th / ((1 - x) * r * (1 - r)) - 2 * d) :
    (th * (1 / x + 1 / (1 - x - r * (1 - x))) - 2 * b) * 1 ^ 2 + 2 * (th / (1 - x - r * (1 - x)) + a - b - d) * 1 * (s - r) + (th * (1 / (r * (1 - x)) + 1 / (1 - x - r * (1 - x))) - 2 * d) * (s - r) ^ 2 = Q11 + 2 * s * Q12 + s ^ 2 * Q22 := by
  subst eQ22 eQ12 eQ11 eWeff
  grind

/-- The expression Phi = Q11 − Q12²·(1 − x)r(1 − r)/(th − 2d(1 − x)r(1 − r)) equals Q11 − Q12²/Q22 when the denominators are nonzero. -/
theorem two_forms_of_curvature_with_host_redistribution (x r th a b d Weff Q11 Q12 Phi Q22 : ℝ) (hx : 0 < x) (hr : 0 < r) (hth : 0 < th)
    (ha : 0 < a) (hb : 0 < b) (hd : 0 < d) (hne : x * (1 - x) ≠ 0)
    (hne1 : th - 2 * d * (1 - x) * r * (1 - r) ≠ 0) (hne2 : (1 - x) * r * (1 - r) ≠ 0)
    (hne3 : Q22 ≠ 0) (eWeff : Weff = r * a + (1 - r) * b - r * (1 - r) * d)
    (eQ11 : Q11 = th / (x * (1 - x)) - 2 * Weff) (eQ12 : Q12 = a - b + (2 * r - 1) * d)
    (ePhi : Phi = Q11 - Q12 ^ 2 * (1 - x) * r * (1 - r) / (th - 2 * d * (1 - x) * r * (1 - r)))
    (eQ22 : Q22 = th / ((1 - x) * r * (1 - r)) - 2 * d) :
    Phi = Q11 - Q12 ^ 2 / Q22 := by
  subst eQ22 ePhi eQ12 eQ11 eWeff
  grind

/-- At host ratio r, the spinodal polynomial th² − 2h·th + Ls·xyz takes the value th·(th − 2d·r(1 − r)) at x = 0, the ternary host. -/
theorem spinodal_polynomial_at_x_zero (r th a b d : ℝ) (hr : 0 < r) (hth : 0 < th) (ha : 0 < a) (hb : 0 < b) (hd : 0 < d) :
    th ^ 2 - 2 * (a * 0 * (r * (1 - 0)) + b * 0 * (1 - 0 - r * (1 - 0)) + d * (r * (1 - 0)) * (1 - 0 - r * (1 - 0))) * th + (2 * (a * b + a * d + b * d) - a ^ 2 - b ^ 2 - d ^ 2) * 0 * (r * (1 - 0)) * (1 - 0 - r * (1 - 0)) = th * (th - 2 * d * r * (1 - r)) := by
  ring

/-- At any positive host ratio r, the spinodal polynomial th² − 2h·th + Ls·xyz takes the value th² at x = 1, the binary nitride of species x. -/
theorem spinodal_polynomial_at_x_one (r th a b d : ℝ) (hr : 0 < r) (hth : 0 < th) (ha : 0 < a) (hb : 0 < b) (hd : 0 < d) :
    th ^ 2 - 2 * (a * 1 * (r * (1 - 1)) + b * 1 * (1 - 1 - r * (1 - 1)) + d * (r * (1 - 1)) * (1 - 1 - r * (1 - 1))) * th + (2 * (a * b + a * d + b * d) - a ^ 2 - b ^ 2 - d ^ 2) * 1 * (r * (1 - 1)) * (1 - 1 - r * (1 - 1)) = th ^ 2 := by
  ring

end CurvatureOfTheGibbsEnergyAnd
